import Mathlib

/-!
# Level-dependent read noise in the estimate of a memory cell's conductance

A resistive memory cell's true conductance X is Gaussian with mean m and variance P. Its reading y adds zero-mean Gaussian noise of variance q(X) = Q·exp(k(X−m)). Write x = X−m, d = y−m, Stot = P+Q. For k = 0, X given y is Gaussian with mean m+aa and variance v0; the regression shift rg is this mean minus y, bb = −rg, and u = x−aa. To first order in k the likelihood gains the factor 1+k·w, with w = x((d−x)²/Q−1)/2; cf0, cf1, cf2, cf3 are the coefficients of 1, u, u², u³ in 2w. Gaussian averages over u, taken as given, yield the first-order changes dmu and dva of the conditional mean and variance, and the first-order third cumulant cum. For small noise, put X = y+sg·z, where sg = √q(y).
-/

open Real

namespace LevelDependentReadNoiseInThe

/-- For constant noise variance, the quadratic forms of the prior and the likelihood add up to a square in x centred at aa = P·d/Stot and divided by v0 = PQ/Stot, plus the term d²/Stot, which does not contain x. -/
theorem prior_and_likelihood_complete_square (x d P Q Stot aa v0 : ℝ) (hP : 0 < P) (hQ : 0 < Q) (eStot : Stot = P + Q)
    (eaa : aa = P * d / Stot) (ev0 : v0 = P * Q / Stot) :
    x ^ 2 / P + (d - x) ^ 2 / Q = (x - aa) ^ 2 / v0 + d ^ 2 / Stot := by
  subst ev0 eaa eStot
  field_simp
  ring

/-- For constant noise variance, the conditional mean minus the reading, aa − d, equals −Q·d/Stot. -/
theorem regression_shift_for_constant_noise (d P Q Stot aa rg : ℝ) (hP : 0 < P) (hQ : 0 < Q) (eStot : Stot = P + Q)
    (eaa : aa = P * d / Stot) (erg : rg = (-Q) * d / Stot) :
    aa - d = rg := by
  subst erg eaa eStot
  field_simp
  ring

/-- At x = aa + u, the first-order likelihood correction w equals the cubic (cf0 + cf1·u + cf2·u² + cf3·u³)/2 with the stated coefficients. -/
theorem likelihood_correction_is_cubic (d u P Q Stot aa bb cf0 cf1 cf2 cf3 : ℝ) (hP : 0 < P) (hQ : 0 < Q) (eStot : Stot = P + Q)
    (eaa : aa = P * d / Stot) (ebb : bb = Q * d / Stot) (ecf0 : cf0 = aa * (bb ^ 2 / Q - 1))
    (ecf1 : cf1 = (bb ^ 2 - 2 * aa * bb) / Q - 1) (ecf2 : cf2 = (aa - 2 * bb) / Q)
    (ecf3 : cf3 = 1 / Q) :
    (aa + u) * ((d - (aa + u)) ^ 2 / Q - 1) / 2 = (cf0 + cf1 * u + cf2 * u ^ 2 + cf3 * u ^ 3) / 2 := by
  subst ecf3 ecf2 ecf1 ecf0 ebb eaa eStot
  field_simp
  ring

/-- The part of cf1 that depends on the reading, (bb² − 2·aa·bb)/Q, equals −(2P − Q)·d²/Stot². -/
theorem reading_dependent_part_of_linear_coefficient (d P Q Stot aa bb : ℝ) (hP : 0 < P) (hQ : 0 < Q) (eStot : Stot = P + Q)
    (eaa : aa = P * d / Stot) (ebb : bb = Q * d / Stot) :
    (bb ^ 2 - 2 * aa * bb) / Q = (-(2 * P - Q)) * d ^ 2 / Stot ^ 2 := by
  subst ebb eaa eStot
  field_simp
  ring

/-- The term 3·v0/Q − 1, which is the reading-independent part of the factor cf1 + 3·cf3·v0 in the correction to the mean, equals (2P − Q)/Stot. -/
theorem reading_independent_part_of_mean_correction (P Q Stot v0 : ℝ) (hP : 0 < P) (hQ : 0 < Q) (eStot : Stot = P + Q)
    (ev0 : v0 = P * Q / Stot) :
    3 * v0 / Q - 1 = (2 * P - Q) / Stot := by
  subst ev0 eStot
  field_simp
  ring

/-- The coefficient cf2 of u² in 2w equals (P − 2Q)·d/(Q·Stot). -/
theorem quadratic_coefficient_closed_form (d P Q Stot aa bb cf2 : ℝ) (hP : 0 < P) (hQ : 0 < Q) (eStot : Stot = P + Q)
    (eaa : aa = P * d / Stot) (ebb : bb = Q * d / Stot) (ecf2 : cf2 = (aa - 2 * bb) / Q) :
    cf2 = (P - 2 * Q) * d / (Q * Stot) := by
  subst ecf2 ebb eaa eStot
  field_simp

/-- The expression k·v0·(cf1 + 3·cf3·v0)/2 for the first-order change of the conditional mean equals k·PQ(2P − Q)/(2·Stot²) times 1 − d²/Stot. -/
theorem first_order_mean_correction_closed_form (d k P Q Stot aa bb cf1 cf3 dmu v0 : ℝ) (hP : 0 < P) (hQ : 0 < Q) (eStot : Stot = P + Q)
    (eaa : aa = P * d / Stot) (ebb : bb = Q * d / Stot)
    (ecf1 : cf1 = (bb ^ 2 - 2 * aa * bb) / Q - 1) (ecf3 : cf3 = 1 / Q)
    (edmu : dmu = k * P * Q * (2 * P - Q) / (2 * Stot ^ 2) * (1 - d ^ 2 / Stot))
    (ev0 : v0 = P * Q / Stot) :
    k * v0 * (cf1 + 3 * cf3 * v0) / 2 = dmu := by
  subst ev0 edmu ecf3 ecf1 ebb eaa eStot
  field_simp
  ring

/-- The expression k·cf2·v0² for the first-order change of the conditional variance equals k·P²Q(P − 2Q)·d/Stot³, which is linear in the reading's deviation d. -/
theorem first_order_variance_correction_closed_form (d k P Q Stot aa bb cf2 dva v0 : ℝ) (hP : 0 < P) (hQ : 0 < Q) (eStot : Stot = P + Q)
    (eaa : aa = P * d / Stot) (ebb : bb = Q * d / Stot) (ecf2 : cf2 = (aa - 2 * bb) / Q)
    (edva : dva = k * P ^ 2 * Q * (P - 2 * Q) * d / Stot ^ 3) (ev0 : v0 = P * Q / Stot) :
    k * cf2 * v0 ^ 2 = dva := by
  subst ev0 edva ecf2 ebb eaa eStot
  field_simp

/-- The expression 3·k·cf3·v0³ for the first-order third cumulant of the true conductance given the reading equals 3·k·P³Q²/Stot³, which does not depend on the reading. -/
theorem first_order_third_cumulant_closed_form (k P Q cf3 Stot cum v0 : ℝ) (hP : 0 < P) (hQ : 0 < Q) (ecf3 : cf3 = 1 / Q)
    (eStot : Stot = P + Q) (ecum : cum = 3 * k * P ^ 3 * Q ^ 2 / Stot ^ 3)
    (ev0 : v0 = P * Q / Stot) :
    3 * k * cf3 * v0 ^ 3 = cum := by
  subst ev0 ecum eStot ecf3
  field_simp

/-- The logarithm of the conditional density of z, with terms free of z dropped, has derivative −d·z/P − k·z/2 + k·z³/2 with respect to the noise amplitude sg at sg = 0, with d, k, z and P held fixed. -/
theorem log_conditional_density_derivative_at_zero_noise (d k z P : ℝ) (hP : 0 < P) :
    deriv (fun sg ↦ (-((d + sg * z) ^ 2 - d ^ 2)) / (2 * P) - k * sg * z / 2 - z ^ 2 * exp ((-k) * sg * z) / 2) 0 = (-d) * z / P - k * z / 2 + k * z ^ 3 / 2 := by
  have hder : HasDerivAt (fun sg ↦ (-((d + sg * z) ^ 2 - d ^ 2)) / (2 * P) - k * sg * z / 2 - z ^ 2 * exp ((-k) * sg * z) / 2) _ 0 :=
    (((((((hasDerivAt_id' _).mul_const z).const_add d).fun_pow 2).sub_const (d ^ 2)).fun_neg.div_const (2 * P)).fun_sub ((((hasDerivAt_id' _).const_mul k).mul_const z).div_const 2)).fun_sub (((((hasDerivAt_id' _).const_mul (-k)).mul_const z).exp.const_mul (z ^ 2)).div_const 2)
  rw [hder.deriv]
  simp
  ring

/-- The noise variance evaluated at the reading, Q·exp(k·d), has derivative Q·d with respect to the logarithmic slope k at k = 0. -/
theorem noise_variance_at_reading_derivative_in_slope (d Q : ℝ) (hQ : 0 < Q) :
    deriv (fun k ↦ Q * exp (k * d)) 0 = Q * d := by
  have hder : HasDerivAt (fun k ↦ Q * exp (k * d)) _ 0 :=
    ((hasDerivAt_id' _).mul_const d).exp.const_mul Q
  rw [hder.deriv]
  norm_num

end LevelDependentReadNoiseInThe
